import Mathlib

/-!
# Flux-weighted injection from a Maxwellian contact

A contact at x < 0 holds independent classical carriers of mass m, forming a nondegenerate gas at rest at temperature T. Its number density n0 counts both directions of motion, and sg = √(kT/m), with Boltzmann's constant k. Each velocity component u has density g(u) = exp(−u²/(2·sg²))/(√(2π)·sg). The plane x = 0 neither reflects nor accelerates carriers.

Carriers enter x > 0 with one-way flux Γ = n0·sg/√(2π). Their normal velocity u > 0 has the flux-weighted density pₓ(u) = (u/sg²)·exp(−u²/(2·sg²)); each tangential component keeps the density g. Without fields or collisions, a carrier spends the time dx/u in a layer of thickness dx.

In the first theorem, v is the speed and ang1 is the angle between the velocity and the inward normal. In the second, v is the inward normal velocity.
-/

open Real

namespace FluxWeightedInjectionFromAMaxwellian

/-- The velocity density of the injected carriers, written in speed and angle and multiplied by the factor v² of the spherical volume element, equals the speed factor v³/(2·sg⁴)·exp(−v²/(2·sg²)) times the cosine-law factor cos(ang1)/π. -/
theorem injected_density_factors_into_speed_and_cosine_parts (v sg ang1 : ℝ) (hv : 0 < v) (hsg : 0 < sg) (hang1 : 0 < ang1) :
    v * cos ang1 / sg ^ 2 * exp ((-v ^ 2) / (2 * sg ^ 2)) / (2 * π * sg ^ 2) * v ^ 2 = v ^ 3 / (2 * sg ^ 4) * exp ((-v ^ 2) / (2 * sg ^ 2)) * cos ang1 / π := by
  ring

/-- For an inward normal velocity v > 0, the entry rate Γ·pₓ(v) times the residence time per unit length 1/v equals n0·g(v), the contact's Maxwellian distribution of that velocity component. -/
theorem injected_flux_over_normal_velocity_eq_maxwellian (v sg n0 : ℝ) (hv : 0 < v) (hsg : 0 < sg) (hn0 : 0 < n0) :
    n0 * sg / √(2 * π) * (v / sg ^ 2) * exp ((-v ^ 2) / (2 * sg ^ 2)) / v = n0 * exp ((-v ^ 2) / (2 * sg ^ 2)) / (√(2 * π) * sg) := by
  field_simp

end FluxWeightedInjectionFromAMaxwellian
